import Mathlib

/-!
# Heat balance of a radiating filament with cooled ends

A current-heated wire has a central plateau at temperature tp and ends cooled by clamps. Assume a steady state, constant material properties, uniform temperature over each cross-section, no heat exchange with gas and no returning radiation. The symbols are t for the local temperature, ds for the diameter, ks for the thermal conductivity, es for the emissivity, ss for the Stefan–Boltzmann constant and u for the ratio t/tp; all are positive.

On the plateau, Joule heating per unit length equals the radiated power π·ds·es·ss·tp⁴. The heat balance then reads ks·t″ = (4·es·ss/ds)(t⁴ − tp⁴), with primes denoting derivatives along the wire. Treating each half as semi-infinite and integrating once gives (ks/2)·t′² = (4·es·ss/ds)·F(t), where F(t) = 4tp⁵/5 − tp⁴·t + t⁵/5. The theorems are algebra and calculus steps concerning these expressions.
-/

open Real

namespace HeatBalanceOfARadiatingFilament

/-- The radiated power minus the Joule heating per unit length, π·ds·es·ss·(t⁴ − tp⁴), divided by the cross-section π·ds²/4, equals (4·es·ss/ds)(t⁴ − tp⁴). -/
theorem net_radiative_loss_per_volume (t tp es ds ss : ℝ) (ht : 0 < t) (htp : 0 < tp) (hes : 0 < es) (hds : 0 < ds)
    (hss : 0 < ss) :
    π * ds * es * ss * (t ^ 4 - tp ^ 4) / (π * ds ^ 2 / 4) = 4 * es * ss / ds * (t ^ 4 - tp ^ 4) := by
  field_simp

/-- At t = u·tp, the polynomial F of the integrated heat balance factorises as 2·tp⁵·(1 − u)²·(u³ + 2u² + 3u + 4)/10. -/
theorem first_integral_polynomial_factorisation (u tp : ℝ) (hu : 0 < u) (htp : 0 < tp) :
    4 * tp ^ 5 / 5 - tp ^ 4 * (u * tp) + (u * tp) ^ 5 / 5 = 2 * tp ^ 5 * (1 - u) ^ 2 * (u ^ 3 + 2 * u ^ 2 + 3 * u + 4) / 10 := by
  ring

/-- The expression 4·es·ss·(t⁴ − tp⁴)/(ks·ds), which the heat balance gives for t″, has derivative 16·es·ss·tp³/(ks·ds) with respect to the temperature t at the plateau value t = tp. -/
theorem linearised_heat_balance_coefficient_at_plateau (tp ks es ds ss : ℝ) (htp : 0 < tp) (hks : 0 < ks) (hes : 0 < es) (hds : 0 < ds)
    (hss : 0 < ss) :
    deriv (fun t ↦ 4 * es * ss / (ks * ds) * (t ^ 4 - tp ^ 4)) tp = 16 * es * ss * tp ^ 3 / (ks * ds) := by
  have hder : HasDerivAt (fun t ↦ 4 * es * ss / (ks * ds) * (t ^ 4 - tp ^ 4)) _ tp :=
    (((hasDerivAt_id' _).fun_pow 4).sub_const (tp ^ 4)).const_mul (4 * es * ss / (ks * ds))
  rw [hder.deriv]
  ring

end HeatBalanceOfARadiatingFilament
